import Mathlib

/-!
# Load current and light response of a logarithmic pixel

A logarithmic pixel turns photocurrent into voltage with an n-channel load transistor in weak inversion, whose source is the photodiode node. The channel is long and uniform, the gate voltage is fixed and the p-type body is grounded. Voltages are measured from the body.

The thermal voltage is u = kT/q. The source (node) voltage is vs and the drain voltage is vd. The load current, counted from drain to source, is iX·(exp(−vs/u) − exp(−vd/u)), where iX is a constant current at fixed gate voltage and temperature.

The photodiode draws the photocurrent a and the dark current b. With the drain term neglected, the steady node voltage is v0 − u·ln((a + b)/i0), where i0 is a freely chosen reference current and v0 is the node voltage at total current i0. In the theorems, log is the natural logarithm.
-/

open Real

namespace LoadCurrentAndLightResponseOf

/-- The derivative of the load current with respect to the source voltage, at constant drain voltage, is −(iX/u)·exp(−vs/u). -/
theorem deriv_load_current_wrt_source_voltage (u vs vd iX : ℝ) (hu : 0 < u) (hvs : 0 < vs) (hvd : 0 < vd) (hiX : 0 < iX) :
    deriv (fun vs ↦ iX * (exp ((-vs) / u) - exp ((-vd) / u))) vs = (-iX) * exp ((-vs) / u) / u := by
  have hder : HasDerivAt (fun vs ↦ iX * (exp ((-vs) / u) - exp ((-vd) / u))) _ vs :=
    (((hasDerivAt_id' _).fun_neg.div_const u).exp.sub_const (exp ((-vd) / u))).const_mul iX
  rw [hder.deriv]
  ring

/-- At constant dark current, the slope of the steady node voltage per decade of photocurrent is −u·ln 10 times the share a/(a + b) of the photocurrent in the total current. -/
theorem node_voltage_slope_per_decade_of_photocurrent (u a b i0 v0 : ℝ) (hu : 0 < u) (ha : 0 < a) (hb : 0 < b) (hi0 : 0 < i0) (hv0 : 0 < v0) :
    a * log 10 * deriv (fun a ↦ v0 - u * log ((a + b) / i0)) a = (-u) * log 10 * a / (a + b) := by
  have hder : HasDerivAt (fun a ↦ v0 - u * log ((a + b) / i0)) _ a :=
    (((((hasDerivAt_id' _).add_const b).div_const i0).log (by positivity)).const_mul u).const_sub v0
  rw [hder.deriv]
  field_simp

end LoadCurrentAndLightResponseOf
